import Mathlib

/-!
# Hydrogen blister in (111) germanium: deflection of the clamped cover and an in-plane direction sum

Gas in a circular crack of radius a in hydrogen-implanted (111) germanium bulges a cover of thickness H. The cover is modelled as a thin plate, clamped at the rim, isotropic in its plane, with small deflection and no residual stress. Yp = E/(1−ν²) is the plate modulus (E Young's modulus, ν Poisson ratio), and p is the gas pressure minus the outside pressure. Plate theory gives the deflection at distance r from the centre as w(r) = p(a²−r²)²/(64D), with bending stiffness D = Yp·H³/12, and the tensile bending stress at the rim as s = 3pa²/(4H²).

In the cube axes, (t1, t2, t3) and (s1, s2, s3) are perpendicular unit vectors in the (111) plane, obtained by rotating (1, −1, 0)/√2 and (1, 1, −2)/√6 through the angle th. The sum Σ tᵢ³sᵢ governs the coupling of normal stress to in-plane shear.
-/

open Real

namespace HydrogenBlisterInGermaniumDeflectionOf

/-- The deflection w of the cover is zero at the rim r = a. -/
theorem deflection_vanishes_at_rim (a H p Yp : ℝ) (ha : 0 < a) (hH : 0 < H) (hp : 0 < p) (hYp : 0 < Yp) :
    p * (a ^ 2 - a ^ 2) ^ 2 / (64 * (Yp * H ^ 3 / 12)) = 0 := by
  ring

/-- The radial slope dw/dr of the cover is zero at the rim r = a. -/
theorem deflection_slope_vanishes_at_rim (a H p Yp : ℝ) (ha : 0 < a) (hH : 0 < H) (hp : 0 < p) (hYp : 0 < Yp) :
    deriv (fun r ↦ p * (a ^ 2 - r ^ 2) ^ 2 / (64 * (Yp * H ^ 3 / 12))) a = 0 := by
  have hder : HasDerivAt (fun r ↦ p * (a ^ 2 - r ^ 2) ^ 2 / (64 * (Yp * H ^ 3 / 12))) _ a :=
    (((((hasDerivAt_id' _).fun_pow 2).const_sub (a ^ 2)).fun_pow 2).const_mul p).div_const (64 * (Yp * H ^ 3 / 12))
  rw [hder.deriv]
  ring

/-- At the pressure p = 4H²s/(3a²), which corresponds to the rim stress s, the central deflection w(0) equals s·a²/(4·Yp·H). -/
theorem central_deflection_in_terms_of_rim_stress (a H Yp s : ℝ) (ha : 0 < a) (hH : 0 < H) (hYp : 0 < Yp) (hs : 0 < s) :
    4 * H ^ 2 * s / (3 * a ^ 2) * (a ^ 2 - 0 ^ 2) ^ 2 / (64 * (Yp * H ^ 3 / 12)) = s * a ^ 2 / (4 * Yp * H) := by
  field_simp
  ring

/-- For the two perpendicular unit vectors in the (111) plane, the sum t1³·s1 + t2³·s2 + t3³·s3 is zero at every angle th. -/
theorem shear_coupling_sum_vanishes_in_111_plane (th s1 s2 s3 t1 t2 t3 : ℝ) (es1 : s1 = (-sin th) / √2 + cos th / √6)
    (es2 : s2 = sin th / √2 + cos th / √6) (es3 : s3 = (-2) * cos th / √6)
    (et1 : t1 = cos th / √2 + sin th / √6) (et2 : t2 = (-cos th) / √2 + sin th / √6)
    (et3 : t3 = (-2) * sin th / √6) :
    t1 ^ 3 * s1 + t2 ^ 3 * s2 + t3 ^ 3 * s3 = 0 := by
  subst et3 et2 et1 es3 es2 es1
  grind

end HydrogenBlisterInGermaniumDeflectionOf
